import Mathlib

/-!
# Acid quantum yield of a photoresist

Monochromatic light enters a resist film at normal incidence, without reflection inside the film, and is attenuated by absorption alone. The Napierian absorption coefficient a is independent of depth and dose. Acid generator, with number density P before exposure, is converted in proportion to the amount still intact, with rate constant C per unit of local fluence. Each converted generator yields one acid; there is no acid at the start and none is lost. Secondary electrons crossing the boundary of a volume element cause equal numbers of acids in both directions.

In absorbed_energy_per_volume, u is the fluence just inside the top surface and z the depth below it. In the other theorems, u is the local fluence. The number density of acid is acid = P·(1 − exp(−C·u)), w is the energy of one photon, and a·u/w is the number density of absorbed photons.
-/

open Real

namespace AcidQuantumYieldOfAPhotoresist

/-- The negative depth derivative of the fluence u·exp(−a·z), which is the energy absorbed per volume, equals a times the fluence at depth z. -/
theorem absorbed_energy_per_volume (u z a : ℝ) (hu : 0 < u) (hz : 0 < z) (ha : 0 < a) :
    -deriv (fun z ↦ u * exp ((-a) * z)) z = a * u * exp ((-a) * z) := by
  have hder : HasDerivAt (fun z ↦ u * exp ((-a) * z)) _ z :=
    ((hasDerivAt_id' _).const_mul (-a)).exp.const_mul u
  rw [hder.deriv]
  ring

/-- The derivative of the acid density P·(1 − exp(−C·u)) with respect to local fluence equals C times the density of intact generator, P − acid. -/
theorem acid_formation_proportional_to_intact_generator (u C P acid : ℝ) (hu : 0 < u) (hC : 0 < C) (hP : 0 < P)
    (eacid : acid = P * (1 - exp ((-C) * u))) :
    deriv (fun u ↦ P * (1 - exp ((-C) * u))) u = C * (P - acid) := by
  subst eacid
  have hder : HasDerivAt (fun u ↦ P * (1 - exp ((-C) * u))) _ u :=
    (((hasDerivAt_id' _).const_mul (-C)).exp.const_sub 1).const_mul P
  rw [hder.deriv]
  ring

/-- The differential quantum yield, taken as the fluence derivative of the acid density divided by that of the absorbed-photon density, equals (C·P·w/a)·exp(−C·u). -/
theorem differential_quantum_yield_at_local_fluence (u C P a w : ℝ) (hu : 0 < u) (hC : 0 < C) (hP : 0 < P) (ha : 0 < a) (hw : 0 < w)
    (hne : deriv (fun u ↦ a * u / w) u ≠ 0) :
    deriv (fun u ↦ P * (1 - exp ((-C) * u))) u / deriv (fun u ↦ a * u / w) u = C * P * w / a * exp ((-C) * u) := by
  have hder1 : HasDerivAt (fun u ↦ P * (1 - exp ((-C) * u))) _ u :=
    (((hasDerivAt_id' _).const_mul (-C)).exp.const_sub 1).const_mul P
  have hder2 : HasDerivAt (fun u ↦ a * u / w) _ u :=
    ((hasDerivAt_id' _).const_mul a).div_const w
  rw [hder1.deriv, hder2.deriv]
  field_simp

end AcidQuantumYieldOfAPhotoresist
